import Mathlib

/-!
# Minimum water flow for countercurrent absorption of HCl: driving force and pressure exponent

Pure water (volume flow L) absorbs HCl from a dilute ideal gas (volume flow Q) in a steady, isothermal countercurrent column. Water with acid concentration C has equilibrium HCl pressure C²/K, with K constant. The HCl partial pressure P must fall from p_in to p_out. The acid balance is Q(P − p_out)/(RT) = LC (R gas constant, T temperature). The minimum water flow, taken as given here, is L_min = Q(p_in − p_out)/(RT√(K·p_in)).

In the first theorem, r = p_out/p_in, u = (P − p_out)/(p_in − p_out) and m = L/L_min. The driving force P − C²/K, divided by p_in, is then r + (1 − r)u − u²/m².

In the second, p is the inlet pressure p_in and b the fixed outlet pressure p_out, so (p − b)/√p is L_min up to a constant factor. The derivative is with respect to p.
-/

open Real

namespace MinimumWaterFlowForCountercurrentAbsorption

/-- For positive u, r and m, the scaled driving force r + (1 − r)u − u²/m² equals the sum of (1 − u)(r + u) and (1 − 1/m²)u². -/
theorem scaled_driving_force_split (u r m : ℝ) (hu : 0 < u) (hr : 0 < r) (hm : 0 < m) :
    r + (1 - r) * u - u ^ 2 / m ^ 2 = (1 - u) * (r + u) + (1 - 1 / m ^ 2) * u ^ 2 := by
  ring

/-- At fixed outlet pressure b > 0 and for an inlet pressure p > 0 different from b, the factor f(p) = (p − b)/√p of the minimum water flow has the local exponent p·f′(p)/f(p) = 1/2 + b/(p − b). -/
theorem minimum_water_flow_inlet_pressure_exponent (p b : ℝ) (hp : 0 < p) (hb : 0 < b) (hne : (p - b) / √p ≠ 0) (hne1 : p - b ≠ 0) :
    p * deriv (fun p ↦ (p - b) / √p) p / ((p - b) / √p) = 1 / 2 + b / (p - b) := by
  have hder : HasDerivAt (fun p ↦ (p - b) / √p) _ p :=
    ((hasDerivAt_id' _).sub_const b).fun_div ((hasDerivAt_id' _).sqrt (by positivity)) (by positivity)
  rw [hder.deriv]
  field_simp
  rw [Real.sq_sqrt (by positivity)]
  ring

end MinimumWaterFlowForCountercurrentAbsorption
